import Mathlib

/-!
# Operation count of the fast multipole method: leaf size and tree depth

In the fast multipole method, a cube uniformly filled with Np charges is divided by repeated halving into n³ leaf cells, n per edge, with s particles each. Expansions are truncated at order p. Particles in identical or touching leaves interact directly at unit cost per ordered pair; there are (3n − 2)³ such ordered leaf pairs. Each cell receives multipole-to-local translations from the non-touching children of its parent's neighbours, (6n − 8)³ − (3n − 2)³ in total at leaf level, each assumed to cost p⁴. Summed over levels in the bulk limit n → ∞, pairs and translations cost C = 27·Np·s + 216·p⁴·Np/s. The optimal leaf size is s* = 2√2·p², with cost C* = 108√2·p²·Np. These counts are taken as given; the theorems are algebraic identities in positive real n, s, p and Np.
-/

open Real

namespace OperationCountOfTheFastMultipole

/-- The bulk cost C = 27·Np·s + 216·p⁴·Np/s divided by C* = 108√2·p²·Np equals (s/s* + s*/s)/2, where s* = 2√2·p². -/
theorem bulk_cost_ratio_in_terms_of_leaf_size_ratio (s p Np : ℝ) (hs : 0 < s) (hp : 0 < p) (hNp : 0 < Np) :
    (27 * Np * s + 216 * p ^ 4 * Np / s) / (108 * √2 * p ^ 2 * Np) = (s / (2 * √2 * p ^ 2) + 2 * √2 * p ^ 2 / s) / 2 := by
  field_simp
  rw [Real.sq_sqrt (by positivity)]
  ring

/-- The cost of direct pairs and leaf-level translations with n cells per edge and s particles per leaf, minus the direct-pair cost with n/2 cells per edge and 8s particles per leaf, equals the number of leaf-level translations, (6n − 8)³ − (3n − 2)³, times p⁴ − s². -/
theorem cost_change_from_adding_leaf_level (n s p : ℝ) (hn : 0 < n) (hs : 0 < s) (hp : 0 < p) :
    (3 * n - 2) ^ 3 * s ^ 2 + p ^ 4 * ((6 * n - 8) ^ 3 - (3 * n - 2) ^ 3) - (3 * n / 2 - 2) ^ 3 * (8 * s) ^ 2 = ((6 * n - 8) ^ 3 - (3 * n - 2) ^ 3) * (p ^ 4 - s ^ 2) := by
  ring

end OperationCountOfTheFastMultipole
